import Mathlib

/-!
# Lévêque entrance law: wall shear rate, similarity profile and finite surface reaction rate

Gas flows along x between plates a full gap Hs apart, in fully developed laminar flow with mean velocity Us. A dilute precursor (density C, inlet value C₀, diffusivity D) deposits on the lower plate, y = 0, for x > 0. Axial diffusion is neglected and the depleted layer is thin, so γy ∂C/∂x = D ∂²C/∂y², with γ the wall shear rate.

For a perfect sink, C = C₀f(eta), where eta = y/(9Dx/γ)^(1/3) and f″ + 3·eta²·f′ = 0.

For a first-order surface reaction with rate constant ks, let Θ be the Laplace transform in x of the deficit 1 − C/C₀, and sv the Laplace variable. The transfer coefficient ms, which depends on sv, is defined by −D ∂Θ/∂y = ms·Θ at the wall. There ms·Θ is the transformed deposition flux divided by C₀, and the reaction requires ms·Θ = ks(1/sv − Θ).
-/

open Real

namespace LVQueEntranceLawWall

/-- The parabolic velocity profile 6·Us·(y/Hs)(1 − y/Hs) has slope 6·Us/Hs at the wall y = 0. -/
theorem wall_shear_rate_of_parabolic_flow (Us Hs : ℝ) (hUs : 0 < Us) (hHs : 0 < Hs) :
    deriv (fun y ↦ 6 * Us * (y / Hs) * (1 - y / Hs)) 0 = 6 * Us / Hs := by
  have hder : HasDerivAt (fun y ↦ 6 * Us * (y / Hs) * (1 - y / Hs)) _ 0 :=
    (((hasDerivAt_id' _).div_const Hs).const_mul (6 * Us)).fun_mul (((hasDerivAt_id' _).div_const Hs).const_sub 1)
  rw [hder.deriv]
  ring

/-- For eta > 0, the derivative of exp(−eta³) is −3·eta²·exp(−eta³). Thus f′ = exp(−eta³) satisfies the similarity equation f″ + 3·eta²·f′ = 0. -/
theorem exp_neg_cube_solves_similarity_slope_equation (eta : ℝ) (heta : 0 < eta) :
    deriv (fun eta ↦ exp (-eta ^ 3)) eta = (-3) * eta ^ 2 * exp (-eta ^ 3) := by
  have hder : HasDerivAt (fun eta ↦ exp (-eta ^ 3)) _ eta :=
    ((hasDerivAt_id' _).fun_pow 3).fun_neg.exp
  rw [hder.deriv]
  ring

/-- The wall value Θ = ks/(sv(ms + ks)) of the transformed deficit satisfies the reaction condition ms·Θ = ks(1/sv − Θ). -/
theorem wall_deficit_satisfies_first_order_reaction_condition (sv ks ms : ℝ) (hsv : 0 < sv) (hks : 0 < ks) (hms : 0 < ms) :
    ms * ks / (sv * (ms + ks)) = ks * (1 / sv - ks / (sv * (ms + ks))) := by
  field_simp
  ring

/-- The transformed flux divided by C₀, ms·ks/(sv(ms + ks)), equals 1/(sv(1/ms + 1/ks)), in which the transport resistance 1/ms and the reaction resistance 1/ks add in series. -/
theorem transformed_flux_as_series_resistances (sv ks ms : ℝ) (hsv : 0 < sv) (hks : 0 < ks) (hms : 0 < ms) :
    ms * ks / (sv * (ms + ks)) = 1 / (sv * (1 / ms + 1 / ks)) := by
  field_simp
  ring

end LVQueEntranceLawWall
